import Mathlib

/-!
# Lucky-electron gate current: collision-free energy gain and field sensitivity

In a floating-gate memory cell, channel electrons gain energy from the field, and some cross the oxide barrier to the gate. Energy-losing collisions occur at random with a constant mean free path λ and leave an electron at rest. Energies are divided by the elementary charge.

In the first theorem, p is a kinetic energy and w = λE is the energy gained over one mean free path in a field E, taken as uniform. Then exp(−p/w) is the probability that an electron starting from rest reaches p without an energy-losing collision.

In the second, a = φ/(λEₘ), with barrier height φ and peak channel field Eₘ. The field falls exponentially away from its peak, with a fixed decay length. For large a, the ratio of gate to drain current is then proportional to exp(−a)/a². At fixed φ and λ, −a·d/da is the derivative with respect to ln Eₘ.
-/

open Real

namespace LuckyElectronGateCurrentCollisionFree

/-- The probability exp(−p/w) of reaching the energy p without an energy-losing collision equals −w times its own derivative with respect to p. -/
theorem collision_free_probability_decay (p w : ℝ) (hp : 0 < p) (hw : 0 < w) :
    (-w) * deriv (fun p ↦ exp ((-p) / w)) p = exp ((-p) / w) := by
  have hder : HasDerivAt (fun p ↦ exp ((-p) / w)) _ p :=
    ((hasDerivAt_id' _).fun_neg.div_const w).exp
  rw [hder.deriv]
  field_simp

/-- The logarithm of the large-a form exp(−a)/a² of the current ratio has the derivative 2 + a with respect to ln Eₘ, written here as −a times the derivative with respect to a. -/
theorem current_ratio_log_sensitivity_to_peak_field (a : ℝ) (ha : 0 < a) :
    (-a) * deriv (fun a ↦ log (exp (-a) / a ^ 2)) a = 2 + a := by
  have hder : HasDerivAt (fun a ↦ log (exp (-a) / a ^ 2)) _ a :=
    ((hasDerivAt_id' _).fun_neg.exp.fun_div ((hasDerivAt_id' _).fun_pow 2) (by positivity)).log (by positivity)
  rw [hder.deriv]
  field_simp
  ring

end LuckyElectronGateCurrentCollisionFree
